import Mathlib

/-!
# A two-position charge site and a dielectric ellipsoid in an electric field

A charge in a crystal site has two positions with dipole moments +ms and −ms along a fixed axis. At zero field, the position with moment +ms is lower in energy by us. Tunnelling couples the positions with a matrix element of magnitude ds/2. The coupling to the field x along the axis is linear, so the lower level has energy −√((us + 2·ms·x)² + ds²)/2.

A homogeneous linear dielectric ellipsoid without spontaneous polarisation lies in a uniform external field E₀ along one of its axes, which is also a principal dielectric axis. Along this axis, ee is the relative permittivity and nn the depolarisation factor. The polarisation is P and the inner field is E = E₀ − nn·P/ε₀, where ε₀ is the vacuum permittivity.
-/

open Real

namespace ATwoPositionChargeSiteAnd

/-- The derivative of the site's lower energy level with respect to the field, taken at zero field, is −ms·us/√(us² + ds²). -/
theorem lower_level_field_derivative_at_zero_field (us ds ms : ℝ) (hus : 0 < us) (hds : 0 < ds) (hms : 0 < ms) :
    deriv (fun x ↦ (-√((us + 2 * ms * x) ^ 2 + ds ^ 2)) / 2) 0 = (-ms) * us / √(us ^ 2 + ds ^ 2) := by
  have hder : HasDerivAt (fun x ↦ (-√((us + 2 * ms * x) ^ 2 + ds ^ 2)) / 2) _ 0 :=
    ((((((hasDerivAt_id' _).const_mul (2 * ms)).const_add us).fun_pow 2).add_const (ds ^ 2)).sqrt (by positivity)).fun_neg.div_const 2
  rw [hder.deriv]
  ring

/-- The polarisation P = ε₀E₀(ee − 1)/(1 + nn(ee − 1)) satisfies P = ε₀(ee − 1)E with the inner field E = E₀ − nn·P/ε₀. Both sides are written in units of ε₀E₀. -/
theorem ellipsoid_polarisation_satisfies_inner_field_relation (ee nn : ℝ) (hee : 0 < ee) (hnn : 0 < nn) (hne : 1 + nn * (ee - 1) ≠ 0) :
    (ee - 1) / (1 + nn * (ee - 1)) = (ee - 1) * (1 - nn * (ee - 1) / (1 + nn * (ee - 1))) := by
  grind

end ATwoPositionChargeSiteAnd
